import Mathlib

/-!
# Tunnelling coupled to a vibration: fast-mode mass term and frozen-mode potential

A particle with coordinate x tunnels in the double well VV·(1 − y²)², where y = x/aa, VV is the barrier height and the minima lie at x = ±aa. It couples to a vibration with coordinate q, mass MM and angular frequency ww through the potential ½·MM·ww²·(q − u)², where u = −CC·x/(MM·ww²). Thus CC > 0 is the coefficient of the coupling term +CC·x·q. The two minima differ in q by the distance ds = 2·CC·aa/(MM·ww²), and ll stands for the reorganisation energy ½·MM·ww²·ds².

For weak coupling, a very fast mode adds ½·MM·ds²·∫(ẋ/(2·aa))² dτ to the tunnelling action, where τ is imaginary time and ẋ = dx/dτ. A slow mode is treated as frozen at q = 0 during the passage. The theorems are algebraic identities used in these two cases.
-/

open Real

namespace TunnellingCoupledToAVibrationFast

/-- The coefficient MM·ds²/(2·(2·aa)²) of ∫ẋ² dτ in the action of a fast mode equals CC²/(2·MM·ww⁴), which is half the added mass CC²/(MM·ww⁴). -/
theorem fast_mode_kinetic_coefficient (aa MM ww CC ds : ℝ) (haa : 0 < aa) (hMM : 0 < MM) (hww : 0 < ww) (hCC : 0 < CC)
    (eds : ds = 2 * CC * aa / (MM * ww ^ 2)) :
    MM * ds ^ 2 / (2 * (2 * aa) ^ 2) = CC ^ 2 / (2 * MM * ww ^ 4) := by
  subst eds
  field_simp

/-- With the mode held at q = 0, its potential energy ½·MM·ww²·u² equals the reorganisation energy ½·MM·ww²·ds² times x²/(4·aa²). -/
theorem frozen_mode_energy_in_terms_of_reorganisation_energy (x aa MM ww CC ds : ℝ) (haa : 0 < aa) (hMM : 0 < MM) (hww : 0 < ww) (hCC : 0 < CC)
    (eds : ds = 2 * CC * aa / (MM * ww ^ 2)) :
    MM * ww ^ 2 * (CC * x / (MM * ww ^ 2)) ^ 2 / 2 = MM * ww ^ 2 * ds ^ 2 / 2 * x ^ 2 / (4 * aa ^ 2) := by
  subst eds
  field_simp
  ring

/-- The frozen-mode potential VV·(1 − y²)² + ll·y²/4 equals the quartic VV·(1 − ll/(8·VV) − y²)² plus the constant ll/4 − ll²/(64·VV). -/
theorem frozen_potential_completed_square (y VV ll : ℝ) (hVV : 0 < VV) (hll : 0 < ll) :
    VV * (1 - y ^ 2) ^ 2 + ll * y ^ 2 / 4 = VV * (1 - ll / (8 * VV) - y ^ 2) ^ 2 + ll / 4 - ll ^ 2 / (64 * VV) := by
  field_simp
  ring

end TunnellingCoupledToAVibrationFast
